import Mathlib

/-!
# Two values of the in-plane characteristic cubic of a square ring

Four identical atoms form a square, each with one s and three p orbitals. The orbitals are orthonormal, the electrons independent, and hopping between nearest neighbours has the Slater–Koster form. The radial and tangential p orbitals have on-site energy zero, and the s orbital has on-site energy −ds. The parameter vsp is the s–p hopping strength, and vsg and vp are the σ and π hopping strengths between p orbitals. All four numbers are positive.

Rotational symmetry splits the in-plane Hamiltonian into 3×3 blocks H(k) in the s, radial and tangential orbitals, with phase 2πk/4 between neighbours. At k = ±1 the levels are the roots of the characteristic cubic

f(E) = det[E − H(k)] = (E + ds)(E² − g²) − 2·vsp²·E, where g = vsg − vp.

The theorems evaluate this cubic at two energies used to locate its roots.
-/

open Real

namespace TwoValuesOfTheInPlane

/-- At the s on-site energy E = −ds, the characteristic cubic of the k = ±1 in-plane block has the value 2·vsp²·ds. -/
theorem cubic_at_s_onsite_energy (vsp vsg vp ds : ℝ) (hvsp : 0 < vsp) (hvsg : 0 < vsg) (hvp : 0 < vp) (hds : 0 < ds) :
    ((-ds) + ds) * ((-ds) ^ 2 - (vsg - vp) ^ 2) - 2 * vsp ^ 2 * (-ds) = 2 * vsp ^ 2 * ds := by
  ring

/-- At E = −g, where g = vsg − vp is the difference between the σ and π hopping strengths, the characteristic cubic of the k = ±1 in-plane block has the value 2·vsp²·g. -/
theorem cubic_at_minus_sigma_pi_hopping_difference (vsp vsg vp ds : ℝ) (hvsp : 0 < vsp) (hvsg : 0 < vsg) (hvp : 0 < vp) (hds : 0 < ds) :
    ((-(vsg - vp)) + ds) * ((-(vsg - vp)) ^ 2 - (vsg - vp) ^ 2) - 2 * vsp ^ 2 * (-(vsg - vp)) = 2 * vsp ^ 2 * (vsg - vp) := by
  ring

end TwoValuesOfTheInPlane
